import Mathlib

/-!
# Steady self-heating of a curing resin slab

A resin slab of half-thickness L cures between two plates at temperature T₀. It releases the heat H exp(−E/(RT)) per volume and time, regardless of how much resin is consumed, and conducts it to the plates with constant conductivity k. E is the molar activation energy, R the gas constant and T the local absolute temperature.

The symbol w is RT₀/E, and q is the scaled temperature rise E(T − T₀)/(RT₀²), so that T = T₀(1 + wq). In the limit w → 0, a steady state has the profile q = qₘ − 2 ln cosh(sx/L), where x is the distance from the mid-plane, qₘ is the value of q there, and s > 0 satisfies cosh s = exp(qₘ/2). Its heat-release parameter δ = EHL² exp(−E/(RT₀))/(kRT₀²) then equals 2s²/cosh² s.
-/

open Real

namespace SteadySelfHeatingOfACuring

/-- For a temperature above that of the plates, E/(RT) = 1/(w(1 + wq)) equals its value at the plates, 1/w, minus q/(1 + wq). -/
theorem arrhenius_exponent_split_at_wall_value (q w : ℝ) (hq : 0 < q) (hw : 0 < w) :
    1 / (w * (1 + w * q)) = 1 / w - q / (1 + w * q) := by
  field_simp
  ring

/-- The derivative of the heat-release parameter δ = 2s²/cosh² s with respect to the profile parameter s is 4s(1 − s tanh s)/cosh² s. -/
theorem deriv_heat_release_parameter (s : ℝ) (hs : 0 < s) :
    deriv (fun s ↦ 2 * s ^ 2 / (cosh s) ^ 2) s = 4 * s * (1 - s * tanh s) / (cosh s) ^ 2 := by
  have hder : HasDerivAt (fun s ↦ 2 * s ^ 2 / (cosh s) ^ 2) _ s :=
    (((hasDerivAt_id' _).fun_pow 2).const_mul 2).fun_div ((hasDerivAt_id' _).cosh.fun_pow 2) (by positivity)
  rw [hder.deriv]
  simp only [Real.sinh_eq, Real.cosh_eq, Real.tanh_eq_sinh_div_cosh]
  field_simp
  ring

end SteadySelfHeatingOfACuring
